import Mathlib

/-!
# Particle–hole conjugation of paired states in a half-filled Landau level

Consider a paired quantum Hall state of one component of composite fermions in a half-filled Landau level, without Landau level mixing. Cc is its Chern number C, the number of downstream minus upstream Majorana edge modes. Np is the number N of electrons in the level. Both are treated as real numbers.

The following are premises. The half-filled level contributes 1 + C/2 to the thermal Hall conductance, in units of π²k_B²T/(3h) at temperature T; a full level contributes 1. On a sphere the level has N_φ + 1 orbitals, with N_φ = 2N − S and shift S = 2 + C. Particle–hole conjugation exchanges full and empty orbitals, so the conjugate state has N′ = N_φ + 1 − N electrons, and its edge is that of a full level plus the original edge reversed. The theorems check algebraically that the conjugate Chern number C′ = −2 − C fits both countings.
-/

open Real

namespace ParticleHoleConjugationOfPairedStates

/-- With C′ = −2 − C, the thermal Hall coefficient 1 + C′/2 equals the coefficient 1 of a full level minus the original coefficient 1 + C/2. -/
theorem conjugate_thermal_hall_eq_full_level_minus_original (Cc : ℝ) :
    1 + ((-2) - Cc) / 2 = 1 - (1 + Cc / 2) := by
  ring

/-- Let N > 0 and N_φ = 2N − (2 + C). A state with N′ = N_φ + 1 − N electrons and shift 2 + C′, where C′ = −2 − C, has the same flux number: 2N′ − (2 + C′) = N_φ. -/
theorem conjugate_state_has_same_flux (Np Cc : ℝ) (hNp : 0 < Np) :
    2 * (2 * Np - (2 + Cc) + 1 - Np) - (2 + ((-2) - Cc)) = 2 * Np - (2 + Cc) := by
  ring

end ParticleHoleConjugationOfPairedStates
